import Mathlib

/-!
# Placzek inelasticity correction at fixed wavelength

Monochromatic neutrons (wave number k₀, energy E₀, mass m) scatter once from heavy atoms (mass M) in a liquid at temperature T. A detector of efficiency η(k) at fixed scattering angle th counts all final wave numbers k. Assuming a narrow spectrum, the intensity is expanded in x = (neutron energy loss)/E₀.

Notation: u = k/k₀ = √(1−x); mm = m/M; tt = k_BT/E₀; z = κ²/k₀² = 1+u²−2u·cos(th), with κ the wave-vector transfer; qq = 4sin²(th/2), the elastic value of z; a1 = d(ln η)/d(ln k) and a2 = k₀²(d²η/dk²)/η, both at k₀.

The intensity weight is u·η(k)/η(k₀), with η expanded to second order in u−1. The test function exp(aa·(z−qq)), with logarithmic z-derivative aa, stands in for the dynamic structure factor's z-dependence. The self part's first moment in x, mm·z, and the thermal term are taken as given.
-/

open Real

namespace PlaczekInelasticityCorrectionAtFixedWavelength

/-- The intensity weight, the factor k/k₀ times the relative detector efficiency, has derivative −(1 + a1)/2 with respect to x at the elastic point x = 0. -/
theorem weight_slope_at_elastic_point (a1 a2 : ℝ) :
    deriv (fun x ↦ √(1 - x) * (1 + a1 * (√(1 - x) - 1) + a2 / 2 * (√(1 - x) - 1) ^ 2)) 0 = (-(1 + a1)) / 2 := by
  have hder : HasDerivAt (fun x ↦ √(1 - x) * (1 + a1 * (√(1 - x) - 1) + a2 / 2 * (√(1 - x) - 1) ^ 2)) _ 0 :=
    (((hasDerivAt_id' _).const_sub 1).sqrt (by positivity)).fun_mul (((((((hasDerivAt_id' _).const_sub 1).sqrt (by positivity)).sub_const 1).const_mul a1).const_add 1).fun_add ((((((hasDerivAt_id' _).const_sub 1).sqrt (by positivity)).sub_const 1).fun_pow 2).const_mul (a2 / 2)))
  rw [hder.deriv]
  ring

/-- At fixed angle, the reduced squared wave-vector transfer z = qq·u + (u − 1)² has derivative −qq/2 with respect to x at x = 0. -/
theorem fixed_angle_path_slope_at_elastic_point (qq : ℝ) (hqq : 0 < qq) :
    deriv (fun x ↦ qq * √(1 - x) + (√(1 - x) - 1) ^ 2) 0 = (-qq) / 2 := by
  have hder : HasDerivAt (fun x ↦ qq * √(1 - x) + (√(1 - x) - 1) ^ 2) _ 0 :=
    ((((hasDerivAt_id' _).const_sub 1).sqrt (by positivity)).const_mul qq).fun_add (((((hasDerivAt_id' _).const_sub 1).sqrt (by positivity)).sub_const 1).fun_pow 2)
  rw [hder.deriv]
  ring

/-- Along the fixed-angle path, the product of the weight and the test function exp(aa·(z − qq)) has derivative −(1 + a1)/2 − (qq/2)·aa with respect to x at x = 0. -/
theorem weighted_test_function_slope_at_elastic_point (a1 a2 aa qq : ℝ) (hqq : 0 < qq) :
    deriv (fun x ↦ √(1 - x) * (1 + a1 * (√(1 - x) - 1) + a2 / 2 * (√(1 - x) - 1) ^ 2) * exp (aa * (qq * (√(1 - x) - 1) + (√(1 - x) - 1) ^ 2))) 0 = (-(1 + a1)) / 2 - qq / 2 * aa := by
  have hder : HasDerivAt (fun x ↦ √(1 - x) * (1 + a1 * (√(1 - x) - 1) + a2 / 2 * (√(1 - x) - 1) ^ 2) * exp (aa * (qq * (√(1 - x) - 1) + (√(1 - x) - 1) ^ 2))) _ 0 :=
    ((((hasDerivAt_id' _).const_sub 1).sqrt (by positivity)).fun_mul (((((((hasDerivAt_id' _).const_sub 1).sqrt (by positivity)).sub_const 1).const_mul a1).const_add 1).fun_add ((((((hasDerivAt_id' _).const_sub 1).sqrt (by positivity)).sub_const 1).fun_pow 2).const_mul (a2 / 2)))).fun_mul (((((((hasDerivAt_id' _).const_sub 1).sqrt (by positivity)).sub_const 1).const_mul qq).fun_add (((((hasDerivAt_id' _).const_sub 1).sqrt (by positivity)).sub_const 1).fun_pow 2)).const_mul aa).exp
  rw [hder.deriv]
  simp
  ring

/-- At z = qq, −(1 + a1)/2 times the first self moment mm·z, minus qq/2 times its z-derivative, equals the recoil term −mm·qq·(1 + a1/2). -/
theorem recoil_term_from_first_moment (a1 qq mm : ℝ) (hqq : 0 < qq) (hmm : 0 < mm) :
    (-(1 + a1)) / 2 * mm * qq - qq / 2 * deriv (fun qq ↦ mm * qq) qq = (-mm) * qq * (1 + a1 / 2) := by
  have hder : HasDerivAt (fun qq ↦ mm * qq) _ qq :=
    (hasDerivAt_id' _).const_mul mm
  rw [hder.deriv]
  ring

/-- The recoil term −mm·qq·(1 + a1/2) and the thermal term mm·tt·(1/2 + (3·a1 + a2)·qq/4) add up to mm·(2·tt − qq·(4 + 2·a1 − tt·(3·a1 + a2)))/4. -/
theorem sum_of_recoil_and_thermal_terms (a1 a2 qq tt mm : ℝ) (hqq : 0 < qq) (htt : 0 < tt) (hmm : 0 < mm) :
    (-mm) * qq * (1 + a1 / 2) + mm * tt * (1 / 2 + (3 * a1 + a2) * qq / 4) = mm * (2 * tt - qq * (4 + 2 * a1 - tt * (3 * a1 + a2))) / 4 := by
  ring

/-- In units of E₀, the neutron's energy loss 1 − u² minus the recoil energy mm·z of a free atom initially at rest equals the quadratic 1 − mm + 2·mm·u·cos(th) − (1 + mm)·u². -/
theorem free_atom_energy_balance_quadratic_in_u (u th mm : ℝ) (hu : 0 < u) (hth : 0 < th) (hmm : 0 < mm) :
    1 - u ^ 2 - mm * (1 + u ^ 2 - 2 * u * cos th) = 1 - mm + 2 * mm * u * cos th - (1 + mm) * u ^ 2 := by
  ring

end PlaczekInelasticityCorrectionAtFixedWavelength
